import Mathlib

/-!
# Dimer–tetramer equilibrium in a group V vapour

A group V vapour is an ideal gas mixture of dimers V₂ and tetramers V₄ at uniform temperature T, without condensation, in the equilibrium V₂ + V₂ ⇌ V₄. The partial pressures p₂ and p₄ add up to P, and K = p₄/p₂² depends only on T.

In the theorems, x = KP > 0, and ys = Kp₂ = p₄/p₂ is the number of tetramers per dimer, so Kp₄ = ys². It is taken as the positive root (√(1 + 4x) − 1)/2 of x = ys + ys². The symbol als stands for 1/√(1 + 4x), the fraction of atoms bound in dimers. The derivative is with respect to x.

In the last theorem alone, x means KΠ, where Π = CRT = 2p₂ + 4p₄, C is the molar concentration of group V atoms and R is the gas constant.
-/

open Real

namespace DimerTetramerEquilibriumInAGroup

/-- The fraction of molecules that are dimers, p₂/P = ys/x, equals 2/(1 + √(1 + 4KP)). -/
theorem dimer_fraction_of_molecules (x ys : ℝ) (hx : 0 < x) (eys : ys = (√(1 + 4 * x) - 1) / 2) :
    ys / x = 2 / (1 + √(1 + 4 * x)) := by
  subst eys
  grind

/-- The fraction of atoms bound in dimers, 2p₂/(2p₂ + 4p₄) = 2ys/(2ys + 4ys²), equals als = 1/√(1 + 4KP). -/
theorem dimer_fraction_of_atoms (x als ys : ℝ) (hx : 0 < x) (hne : 2 * ys + 4 * ys ^ 2 ≠ 0)
    (eals : als = 1 / √(1 + 4 * x)) (eys : ys = (√(1 + 4 * x) - 1) / 2) :
    2 * ys / (2 * ys + 4 * ys ^ 2) = als := by
  subst eys eals
  grind

/-- In terms of the fraction als of atoms bound in dimers, the scaled total pressure is KP = (1 − als²)/(4als²). -/
theorem total_pressure_from_dimer_fraction_of_atoms (x als : ℝ) (hx : 0 < x) (eals : als = 1 / √(1 + 4 * x)) :
    (1 - als ^ 2) / (4 * als ^ 2) = x := by
  subst eals
  field_simp
  rw [Real.sq_sqrt (by positivity)]
  ring

/-- The logarithmic derivative (x/ys)·d(ys)/dx, which is ∂ln p₂/∂ln P at fixed K, equals (1 + als)/2. -/
theorem local_pressure_exponent_of_dimer_pressure (x als ys : ℝ) (hx : 0 < x) (hne : ys ≠ 0) (eals : als = 1 / √(1 + 4 * x))
    (eys : ys = (√(1 + 4 * x) - 1) / 2) :
    x * deriv (fun x ↦ (√(1 + 4 * x) - 1) / 2) x / ys = (1 + als) / 2 := by
  subst eys eals
  have hder : HasDerivAt (fun x ↦ (√(1 + 4 * x) - 1) / 2) _ x :=
    (((((hasDerivAt_id' _).const_mul 4).const_add 1).sqrt (by positivity)).sub_const 1).div_const 2
  rw [hder.deriv]
  grind

/-- The mean number of atoms per group V molecule, (2p₂ + 4p₄)/P = (2ys + 4ys²)/x, equals 4/(1 + als). -/
theorem mean_number_of_atoms_per_molecule (x als ys : ℝ) (hx : 0 < x) (eals : als = 1 / √(1 + 4 * x))
    (eys : ys = (√(1 + 4 * x) - 1) / 2) :
    (2 * ys + 4 * ys ^ 2) / x = 4 / (1 + als) := by
  subst eys eals
  grind

/-- For a prescribed concentration of atoms, with x = KΠ > 0, the value Kp₂ = (√(1 + 4x) − 1)/4 satisfies the atom balance 2Kp₂ + 4(Kp₂)² = KΠ. -/
theorem dimer_pressure_solves_atom_balance_at_given_concentration (x : ℝ) (hx : 0 < x) :
    2 * ((√(1 + 4 * x) - 1) / 4) + 4 * ((√(1 + 4 * x) - 1) / 4) ^ 2 = x := by
  grind

end DimerTetramerEquilibriumInAGroup
